import Mathlib

/-!
# Yang's bound on the pair density matrix: algebraic forms and special values

For N fermions in M single-particle states (both even, 2≤N≤M), Yang's bound on the largest eigenvalue of the pair density matrix, with trace N(N−1), is N(M−N+2)/M. The equal-amplitude pair state reaches it; for M≥4 its other M(M−1)/2−1 eigenvalues equal 2N(N−2)/(M(M−2)). These formulas are taken as given.

All variables are real: m = M, k = N, n = N/2, Om = M/2, f = N/M; Y is the bound, Yp the other eigenvalue. In the first theorem, x is the mean summed weight gₐ² of full levels, for a normalized pair operator B† = Σgₐbₐ†, where bₐ† fills level a. In the symmetry theorem, x is a particle number. The hole number is hh = M−N, except in the last theorem, where x is the gap Δ and hh the half bandwidth W of a half-filled BCS state with evenly spaced levels.
-/

open Real

namespace YangSBoundOnThePair

/-- Weight the two upper estimates (Om−n+1)x and n−(n−1)x for ⟨B†B⟩ by n−1 and Om−n+1, add them and multiply by 2/Om. The result is independent of x and equals N(M−N+2)/M with N = 2n and M = 2·Om. -/
theorem weighted_sum_of_pair_estimates_eq_yang_bound (n Om x : ℝ) (hn : 0 < n) (hOm : 0 < Om) (hx : 0 < x) :
    2 * ((n - 1) * (Om - n + 1) * x + (Om - n + 1) * (n - (n - 1) * x)) / Om = 2 * n * (2 * Om - 2 * n + 2) / (2 * Om) := by
  ring

/-- Yang's bound plus M(M−1)/2−1 times the other eigenvalue, 2N(N−2)/(M(M−2)), equals N(N−1), the trace of the pair density matrix. -/
theorem pair_state_eigenvalues_sum_to_trace (m k Y Yp : ℝ) (hm : 0 < m) (hk : 0 < k) (hne : m * (m - 2) ≠ 0)
    (eY : Y = k * (m - k + 2) / m) (eYp : Yp = 2 * k * (k - 2) / (m * (m - 2))) :
    Y + (m * (m - 1) / 2 - 1) * Yp = k * (k - 1) := by
  subst eYp eY
  grind

/-- Yang's bound equals the particle number N times the Pauli blocking factor 1−(N−2)/M. -/
theorem yang_bound_eq_particle_number_times_blocking_factor (m k Y : ℝ) (hm : 0 < m) (hk : 0 < k) (eY : Y = k * (m - k + 2) / m) :
    Y = k * (1 - (k - 2) / m) := by
  subst eY
  field_simp
  ring

/-- With hh holes, so that N = M−hh, Yang's bound equals hh+2−hh(hh+2)/M. -/
theorem yang_bound_in_terms_of_holes (m hh : ℝ) (hm : 0 < m) (hhh : 0 < hh) :
    (m - hh) * (m - (m - hh) + 2) / m = hh + 2 - hh * (hh + 2) / m := by
  field_simp
  ring

/-- The expression for Yang's bound has the same value at the particle numbers x and M+2−x. -/
theorem yang_bound_particle_hole_symmetry (m x : ℝ) (hm : 0 < m) (hx : 0 < x) :
    (m + 2 - x) * (m - (m + 2 - x) + 2) / m = x * (m - x + 2) / m := by
  ring

/-- At fixed M, the derivative of Yang's bound with respect to N, treated as a real variable, is 2(M/2+1−N)/M. -/
theorem yang_bound_deriv_particle_number (m k : ℝ) (hm : 0 < m) (hk : 0 < k) :
    deriv (fun k ↦ k * (m - k + 2) / m) k = 2 * (m / 2 + 1 - k) / m := by
  have hder : HasDerivAt (fun k ↦ k * (m - k + 2) / m) _ k :=
    ((hasDerivAt_id' _).fun_mul (((hasDerivAt_id' _).const_sub m).add_const 2)).div_const m
  rw [hder.deriv]
  ring

/-- At N = M/2+1, the expression for Yang's bound equals (M+2)²/(4M). -/
theorem yang_bound_at_half_filling_plus_one (m : ℝ) (hm : 0 < m) :
    (m / 2 + 1) * (m - (m / 2 + 1) + 2) / m = (m + 2) ^ 2 / (4 * m) := by
  ring

/-- At N = M/2, the expression for Yang's bound equals M/4+1. -/
theorem yang_bound_at_half_filling (m : ℝ) (hm : 0 < m) :
    m / 2 * (m - m / 2 + 2) / m = m / 4 + 1 := by
  field_simp
  ring

/-- At N = M/2+2, the expression for Yang's bound equals M/4+1. -/
theorem yang_bound_at_half_filling_plus_two (m : ℝ) (hm : 0 < m) :
    (m / 2 + 2) * (m - (m / 2 + 2) + 2) / m = m / 4 + 1 := by
  field_simp
  ring

/-- Yang's bound minus 2, the value for a Slater determinant, equals (N−2)(1−N/M). -/
theorem yang_bound_excess_over_slater_determinant (m k Y : ℝ) (hm : 0 < m) (hk : 0 < k) (eY : Y = k * (m - k + 2) / m) :
    Y - 2 = (k - 2) * (1 - k / m) := by
  subst eY
  field_simp
  ring

/-- At filling f, so that N = fM, Yang's bound equals Mf(1−f)+2f. -/
theorem yang_bound_in_terms_of_filling (m f : ℝ) (hm : 0 < m) (hf : 0 < f) :
    f * m * (m - f * m + 2) / m = m * f * (1 - f) + 2 * f := by
  field_simp

/-- The product of M/4, the extensive part of Yang's bound at half filling, and the small-gap BCS factor (π/2)(Δ/W) equals πΔ/(2s), where s = 4W/M is the level spacing. -/
theorem bcs_small_gap_term_in_terms_of_level_spacing (m x hh : ℝ) (hm : 0 < m) (hx : 0 < x) (hhh : 0 < hh) :
    m / 4 * (π / 2) * (x / hh) = π * x / (2 * (4 * hh / m)) := by
  field_simp

end YangSBoundOnThePair
